import Mathlib

/-!
# Apparent emissivity of a groove with grey diffuse walls

A groove in a silicon radiator plate at temperature T faces black surroundings at temperature Tₛ through a flat opening. Its walls are opaque, grey, diffuse and isothermal, with uniform radiosity, and geometrical optics applies.

ee is the wall emissivity. rr is the opening area divided by the total wall area; by reciprocity it is the view factor from the walls to the opening. Eb = σT⁴ and Es = σTₛ⁴ are the black-body emissive powers of the plate and the surroundings, with σ the Stefan–Boltzmann constant. Jt is the wall radiosity, the emitted plus reflected flux.

The mean wall irradiation is (1 − rr)·Jt + rr·Es, of which the fraction 1 − ee is reflected. The net flux leaving the opening is Jt − Es, and the apparent emissivity is defined as (Jt − Es)/(Eb − Es). The theorems take ee, rr, Eb, Es positive and all denominators nonzero.
-/

open Real

namespace ApparentEmissivityOfAGrooveWith

/-- The radiosity Jt = Es + ee·(Eb − Es)/(ee + rr·(1 − ee)) satisfies the averaged wall balance: it equals the emitted flux ee·Eb plus the reflected part of the mean irradiation. -/
theorem radiosity_satisfies_wall_balance (ee rr Eb Es Jt : ℝ) (hee : 0 < ee) (hrr : 0 < rr) (hEb : 0 < Eb) (hEs : 0 < Es)
    (hne : ee + rr * (1 - ee) ≠ 0) (eJt : Jt = Es + ee * (Eb - Es) / (ee + rr * (1 - ee))) :
    Jt = ee * Eb + (1 - ee) * ((1 - rr) * Jt + rr * Es) := by
  subst eJt
  field_simp
  ring

/-- For the radiosity Jt = Es + ee·(Eb − Es)/(ee + rr·(1 − ee)) and Eb ≠ Es, the apparent emissivity (Jt − Es)/(Eb − Es) of the opening equals 1/(1 + rr·(1/ee − 1)). -/
theorem apparent_emissivity_of_groove_opening (ee rr Eb Es Jt : ℝ) (hee : 0 < ee) (hrr : 0 < rr) (hEb : 0 < Eb) (hEs : 0 < Es)
    (hne : ee + rr * (1 - ee) ≠ 0) (hne1 : Eb - Es ≠ 0) (hne2 : 1 + rr * (1 / ee - 1) ≠ 0)
    (eJt : Jt = Es + ee * (Eb - Es) / (ee + rr * (1 - ee))) :
    (Jt - Es) / (Eb - Es) = 1 / (1 + rr * (1 / ee - 1)) := by
  subst eJt
  field_simp
  ring

end ApparentEmissivityOfAGrooveWith
